import Mathlib

/-!
# Electron–nucleus Coulomb scattering and the onset of knock-on displacement

An unpolarized Dirac electron (mass m, total energy E, momentum p, speed β; ħ=c=1) scatters through angle θ off a heavy point nucleus, with a=Zα and a/β small.

In the second Born term, (kx,ky,kz) is the intermediate momentum k, (pa,±pb,0) are the initial and final momenta pᵢ and p_f, and ms is the inverse screening length.

With sv=sin(θ/2), w=cos(θ/2), et=aE/p and ep=am/p, the real parts of the non-flip and spin-flip amplitudes through order a² are taken as

f = (et/sv²−(et−ep))/(2p) + (πa²/(4p))·(1−sv)/sv,
g = (et−ep)·w/(2p·sv) + (πa²/(4p))·w/(1+sv).

The nucleus is displaced when its recoil energy reaches a threshold; xv is the maximum recoil energy divided by this threshold. For xv≥1 the displacement cross section is taken as

σ₀·[xv−1−bv²·ln(xv)+cv·(2(√xv−1)−ln(xv))],

where σ₀=π·et²/p², bv=β and cv=πZαβ.
-/

open Real

namespace ElectronNucleusCoulombScatteringAndThe

/-- The scalar product of k with the mean momentum (pᵢ + p_f)/2 equals p² + ms²/2 + D₀/2 − (Dᵢ + D_f)/4, where D₀ = k² − p², Dᵢ = (k − pᵢ)² + ms² and D_f = (k − p_f)² + ms² are the denominators of the second Born term. This is stated for positive kx, ky, kz, pa, pb and ms. -/
theorem momentum_dot_product_in_terms_of_born_denominators (kx ky kz pa pb ms : ℝ) (hkx : 0 < kx) (hky : 0 < ky) (hkz : 0 < kz) (hpa : 0 < pa)
    (hpb : 0 < pb) (hms : 0 < ms) :
    kx * pa = pa ^ 2 + pb ^ 2 + ms ^ 2 / 2 + (kx ^ 2 + ky ^ 2 + kz ^ 2 - pa ^ 2 - pb ^ 2) / 2 - (2 * (kx - pa) ^ 2 + (ky - pb) ^ 2 + (ky + pb) ^ 2 + 2 * kz ^ 2 + 2 * ms ^ 2) / 4 := by
  ring

/-- With the factor 1/(2p) removed from each and w² = 1 − sv², the squares of the first-order terms of f and g add up to et²/sv⁴ − (et² − ep²)/sv². -/
theorem sum_of_squared_first_order_amplitudes (sv et ep : ℝ) (hsv : 0 < sv) (het : 0 < et) (hep : 0 < ep) :
    (et / sv ^ 2 - (et - ep)) ^ 2 + (et - ep) ^ 2 * (1 - sv ^ 2) / sv ^ 2 = et ^ 2 / sv ^ 4 - (et ^ 2 - ep ^ 2) / sv ^ 2 := by
  field_simp
  ring

/-- With the factors 1/(2p) and πa²/(4p) removed and w² = 1 − sv², the product of the first- and second-order terms of f and the same product for g add up to et·(1 − sv)/sv³, which does not contain ep. -/
theorem sum_of_first_and_second_order_cross_terms (sv et ep : ℝ) (hsv : 0 < sv) (het : 0 < et) (hep : 0 < ep) :
    (et / sv ^ 2 - (et - ep)) * (1 - sv) / sv + (et - ep) * (1 - sv ^ 2) / (sv * (1 + sv)) = et * (1 - sv) / sv ^ 3 := by
  field_simp
  ring

/-- At fixed bv and cv, the expression for the displacement cross section divided by σ₀ has derivative 1 − bv² with respect to xv at the threshold xv = 1. -/
theorem reduced_displacement_cross_section_slope_at_threshold (bv cv : ℝ) (hbv : 0 < bv) (hcv : 0 < cv) :
    deriv (fun xv ↦ xv - 1 - bv ^ 2 * log xv + cv * (2 * (√xv - 1) - log xv)) 1 = 1 - bv ^ 2 := by
  have hder : HasDerivAt (fun xv ↦ xv - 1 - bv ^ 2 * log xv + cv * (2 * (√xv - 1) - log xv)) _ 1 :=
    (((hasDerivAt_id' _).sub_const 1).fun_sub (((hasDerivAt_id' _).log (by positivity)).const_mul (bv ^ 2))).fun_add ((((((hasDerivAt_id' _).sqrt (by positivity)).sub_const 1).const_mul 2).fun_sub ((hasDerivAt_id' _).log (by positivity))).const_mul cv)
  rw [hder.deriv]
  ring

end ElectronNucleusCoulombScatteringAndThe
